import Mathlib

/-!
# Gain spread and gain–threshold correlation of fin transistors from current and threshold statistics

Long-channel fin transistors in saturation carry the drain current I = B (Vg − Vt)², where the gain B and the threshold Vt vary from fin to fin and Vg is the fixed gate voltage. To first order in these variations, the spread of the gain and its correlation with the threshold follow from statistics of the current and the threshold. Here s is the relative standard deviation of I, q is the correlation of I with Vt, and p = 2σ/V₀, with σ the standard deviation of Vt and V₀ the mean of Vg − Vt. The inferred relative standard deviation of B is bf, and the inferred correlation of B with Vt is rf. The quantities s, p and q are taken as positive, so the case treated is that of a current positively correlated with the threshold.
-/

open Real

namespace GainSpreadAndGainThresholdCorrelation

/-- The relative variance of the gain times one minus its squared correlation with the threshold equals the relative variance of the current times one minus its squared correlation with the threshold. -/
theorem gain_variance_mul_one_sub_corr_sq_eq_current (s p q bf rf : ℝ) (hs : 0 < s) (hp : 0 < p) (hq : 0 < q)
    (ebf : bf = √(s ^ 2 + p ^ 2 + 2 * p * q * s)) (erf : rf = (q * s + p) / bf) :
    bf ^ 2 * (1 - rf ^ 2) = s ^ 2 * (1 - q ^ 2) := by
  subst erf ebf
  field_simp
  rw [Real.sq_sqrt (by positivity)]
  ring

/-- The derivative of the inferred gain spread with respect to p, at fixed s and q, equals the inferred gain–threshold correlation rf. -/
theorem deriv_gain_spread_wrt_threshold_term_eq_gain_corr (s p q bf rf : ℝ) (hs : 0 < s) (hp : 0 < p) (hq : 0 < q)
    (ebf : bf = √(s ^ 2 + p ^ 2 + 2 * p * q * s)) (erf : rf = (q * s + p) / bf) :
    deriv (fun p ↦ √(s ^ 2 + p ^ 2 + 2 * p * q * s)) p = rf := by
  subst erf ebf
  have hder : HasDerivAt (fun p ↦ √(s ^ 2 + p ^ 2 + 2 * p * q * s)) _ p :=
    ((((hasDerivAt_id' _).fun_pow 2).const_add (s ^ 2)).fun_add ((((hasDerivAt_id' _).const_mul 2).mul_const q).mul_const s)).sqrt (by positivity)
  rw [hder.deriv]
  ring

/-- The derivative of the inferred gain spread with respect to the relative current spread s, at fixed p and q, is (s + p q)/bf. -/
theorem deriv_gain_spread_wrt_current_spread (s p q bf : ℝ) (hs : 0 < s) (hp : 0 < p) (hq : 0 < q)
    (ebf : bf = √(s ^ 2 + p ^ 2 + 2 * p * q * s)) :
    deriv (fun s ↦ √(s ^ 2 + p ^ 2 + 2 * p * q * s)) s = (s + p * q) / bf := by
  subst ebf
  have hder : HasDerivAt (fun s ↦ √(s ^ 2 + p ^ 2 + 2 * p * q * s)) _ s :=
    ((((hasDerivAt_id' _).fun_pow 2).add_const (p ^ 2)).fun_add ((hasDerivAt_id' _).const_mul (2 * p * q))).sqrt (by positivity)
  rw [hder.deriv]
  ring

/-- The derivative of the inferred gain spread with respect to the current–threshold correlation q, at fixed s and p, is p s/bf. -/
theorem deriv_gain_spread_wrt_current_corr (s p q bf : ℝ) (hs : 0 < s) (hp : 0 < p) (hq : 0 < q)
    (ebf : bf = √(s ^ 2 + p ^ 2 + 2 * p * q * s)) :
    deriv (fun q ↦ √(s ^ 2 + p ^ 2 + 2 * p * q * s)) q = p * s / bf := by
  subst ebf
  have hder : HasDerivAt (fun q ↦ √(s ^ 2 + p ^ 2 + 2 * p * q * s)) _ q :=
    ((((hasDerivAt_id' _).const_mul (2 * p)).mul_const s).const_add (s ^ 2 + p ^ 2)).sqrt (by positivity)
  rw [hder.deriv]
  ring

/-- The derivative of the inferred gain–threshold correlation with respect to the current–threshold correlation q, at fixed s and p, is s² (s + p q)/bf³. -/
theorem deriv_gain_corr_wrt_current_corr (s p q bf : ℝ) (hs : 0 < s) (hp : 0 < p) (hq : 0 < q)
    (ebf : bf = √(s ^ 2 + p ^ 2 + 2 * p * q * s)) :
    deriv (fun q ↦ (q * s + p) / √(s ^ 2 + p ^ 2 + 2 * p * q * s)) q = s ^ 2 * (s + p * q) / bf ^ 3 := by
  subst ebf
  have hder : HasDerivAt (fun q ↦ (q * s + p) / √(s ^ 2 + p ^ 2 + 2 * p * q * s)) _ q :=
    (((hasDerivAt_id' _).mul_const s).add_const p).fun_div (((((hasDerivAt_id' _).const_mul (2 * p)).mul_const s).const_add (s ^ 2 + p ^ 2)).sqrt (by positivity)) (by positivity)
  rw [hder.deriv]
  field_simp
  rw [Real.sq_sqrt (by positivity)]
  ring

end GainSpreadAndGainThresholdCorrelation
